import Mathlib

/-!
# Emission rate of a Dicke state: algebraic identities

Identical two-level emitters couple equally, in the dipole and rotating-wave approximations, to a field that starts in vacuum and has a short memory. There is no direct interaction, dephasing or non-radiative decay. The photon emission rate is then Γ⟨J₊J₋⟩, where Γ is the single-emitter decay rate and J₊, J₋ are the collective raising and lowering operators. The Dicke state |J, M⟩ of N emitters holds n = N/2 + M excitations and emits at Γ times the rate factor (J + M)(J − M + 1). Symmetric states have J = N/2.

In the theorems, Js is the collective spin quantum number J, Ms is the eigenvalue M of the collective spin's z component, Ns is the number of emitters N, and ns is the number of excitations n. The theorems are algebraic identities for the rate factor, with each variable taken as a positive real number.
-/

open Real

namespace EmissionRateOfADickeState

/-- For positive J and M, the expression J(J + 1) − M(M − 1) for the eigenvalue of J₊J₋ equals the rate factor (J + M)(J − M + 1). -/
theorem dicke_eigenvalue_factorises (Js Ms : ℝ) (hJs : 0 < Js) (hMs : 0 < Ms) :
    Js * (Js + 1) - Ms * (Ms - 1) = (Js + Ms) * (Js - Ms + 1) := by
  ring

/-- At full inversion, J = M = N/2, the rate factor equals N. -/
theorem rate_factor_at_full_inversion (Ns : ℝ) (hNs : 0 < Ns) :
    (Ns / 2 + Ns / 2) * (Ns / 2 - Ns / 2 + 1) = Ns := by
  ring

/-- For the half-excited symmetric state, J = N/2 and M = 0, the rate factor equals (N/2)(N/2 + 1). -/
theorem rate_factor_of_half_excited_symmetric_state (Ns : ℝ) (hNs : 0 < Ns) :
    (Ns / 2 + 0) * (Ns / 2 - 0 + 1) = Ns / 2 * (Ns / 2 + 1) := by
  ring

/-- For the symmetric state with one excitation, J = N/2 and M = 1 − N/2, the rate factor equals N. -/
theorem rate_factor_of_symmetric_single_excitation (Ns : ℝ) (hNs : 0 < Ns) :
    (Ns / 2 + (1 - Ns / 2)) * (Ns / 2 - (1 - Ns / 2) + 1) = Ns := by
  ring

/-- For positive J and M, the rate factor equals (J + 1/2)² − (M − 1/2)². -/
theorem rate_factor_as_difference_of_squares (Js Ms : ℝ) (hJs : 0 < Js) (hMs : 0 < Ms) :
    (Js + 1 / 2) ^ 2 - (Ms - 1 / 2) ^ 2 = (Js + Ms) * (Js - Ms + 1) := by
  ring

/-- For positive J and M, the rate factor minus the number of excitations N/2 + M, which is the rate of independent emitters in units of Γ, equals J(J + 1) − M² − N/2. -/
theorem rate_factor_minus_excitation_number (Js Ms Ns : ℝ) (hJs : 0 < Js) (hMs : 0 < Ms) (hNs : 0 < Ns) :
    (Js + Ms) * (Js - Ms + 1) - (Ns / 2 + Ms) = Js * (Js + 1) - Ms ^ 2 - Ns / 2 := by
  ring

/-- For the symmetric state with n > 0 excitations, J = N/2 and M = n − N/2, the rate factor equals n(N − n + 1). -/
theorem rate_factor_of_symmetric_state_with_n_excitations (Ns ns : ℝ) (hNs : 0 < Ns) (hns : 0 < ns) :
    (Ns / 2 + (ns - Ns / 2)) * (Ns / 2 - (ns - Ns / 2) + 1) = ns * (Ns - ns + 1) := by
  ring

/-- For positive J and M, the rate factor at (J, M − 1) minus the rate factor at (J, M) equals 2(M − 1). -/
theorem rate_factor_change_on_lowering_m (Js Ms : ℝ) (hJs : 0 < Js) (hMs : 0 < Ms) :
    (Js + Ms - 1) * (Js - Ms + 2) - (Js + Ms) * (Js - Ms + 1) = 2 * (Ms - 1) := by
  ring

end EmissionRateOfADickeState
